import Mathlib

/-!
# Joule-heated metal line between two cool vias

A straight metal line of length ell, cross-sectional area a and constant thermal conductivity kk carries a current that releases the uniform Joule heat q per length. The coordinate x runs from the centre, and the vias at x = ±ell/2 are held at the temperature of the surroundings. The steady temperature rise θ(x) is uniform over each cross-section. Heat flows along the line by Fourier's law and is lost sideways at the rate g·θ per length, where g is a thermal conductance per length.

The heat balance kk·a·θ″ − g·θ + q = 0 with θ(±ell/2) = 0 gives the profile used below,
θ(x) = (q/g)·[1 − cosh(x/eta)/cosh(ell/(2·eta))].
Here eta = √(kk·a/g) is the healing length, so g·eta² = kk·a, and the heat current towards larger x is −g·eta²·dθ/dx. All parameters are positive.
-/

open Real

namespace JouleHeatedMetalLineBetweenTwo

/-- At the via x = ell/2, the profile with healing length √(kk·a/g) satisfies θ + q/g = q/g, so the temperature rise there is zero. -/
theorem temperature_rise_vanishes_at_right_via (ell kk a g q : ℝ) (hell : 0 < ell) (hkk : 0 < kk) (ha : 0 < a) (hg : 0 < g) (hq : 0 < q) :
    q / g * (1 - cosh (ell / 2 / √(kk * a / g)) / cosh (ell / (2 * √(kk * a / g)))) + q / g = q / g := by
  field_simp
  ring

/-- At the via x = −ell/2, the profile with healing length √(kk·a/g) satisfies θ + q/g = q/g, so the temperature rise there is zero. -/
theorem temperature_rise_vanishes_at_left_via (ell kk a g q : ℝ) (hell : 0 < ell) (hkk : 0 < kk) (ha : 0 < a) (hg : 0 < g) (hq : 0 < q) :
    q / g * (1 - cosh ((-ell) / 2 / √(kk * a / g)) / cosh (ell / (2 * √(kk * a / g)))) + q / g = q / g := by
  simp only [Real.sinh_eq, Real.cosh_eq, Real.tanh_eq_sinh_div_cosh]
  field_simp
  ring

/-- For the profile θ, the heat current −g·eta²·dθ/dx into the via at x = ell/2 equals q·eta·tanh(ell/(2·eta)). -/
theorem heat_current_into_right_via (ell g q eta : ℝ) (hell : 0 < ell) (hg : 0 < g) (hq : 0 < q) (heta : 0 < eta) :
    (-g) * eta ^ 2 * deriv (fun x ↦ q / g * (1 - cosh (x / eta) / cosh (ell / (2 * eta)))) (ell / 2) = q * eta * tanh (ell / (2 * eta)) := by
  have hder : HasDerivAt (fun x ↦ q / g * (1 - cosh (x / eta) / cosh (ell / (2 * eta)))) _ (ell / 2) :=
    ((((hasDerivAt_id' _).div_const eta).cosh.div_const (cosh (ell / (2 * eta)))).const_sub 1).const_mul (q / g)
  rw [hder.deriv]
  rw [Real.tanh_eq_sinh_div_cosh]
  field_simp

end JouleHeatedMetalLineBetweenTwo
